import Mathlib

/-!
# Döring mass and resonance of a domain wall pinned at a notch

A straight domain wall in a perpendicularly magnetised strip is pinned at a notch and treated as a particle on a spring, for small displacements and small rotations of its magnetisation. The wall profile is fixed, with width parameter sD = √(sA/K), where sA is the exchange stiffness and K the effective perpendicular anisotropy. sM is the saturation magnetisation, sg the gyromagnetic ratio (positive, in rad s⁻¹ T⁻¹), sm the vacuum permeability, and sN the difference of the wall's two in-plane demagnetising factors. ph is the angle of the wall magnetisation from its preferred in-plane direction. The strip width is sw + x²/sR at distance x along the strip from the neck, so sw is the neck width. The Döring mass per wall area is mS = 2/(sm·sg²·sN·sD), the momentum per area is 2·sM·ph/sg, and the notch stiffness per area is 8·sA/(sD·sR·sw).
-/

open Real

namespace DRingMassAndResonanceOf

/-- The kinetic energy per wall area, momentum squared over twice the Döring mass, equals the small-angle transverse anisotropy energy sm·sM²·sN·sD·ph². -/
theorem doring_kinetic_energy_eq_transverse_energy (ph sM sg sm sN sD mS : ℝ) (hph : 0 < ph) (hsM : 0 < sM) (hsg : 0 < sg) (hsm : 0 < sm)
    (hsN : 0 < sN) (hsD : 0 < sD) (emS : mS = 2 / (sm * sg ^ 2 * sN * sD)) :
    (2 * sM * ph / sg) ^ 2 / (2 * mS) = sm * sM ^ 2 * sN * sD * ph ^ 2 := by
  subst emS
  field_simp

/-- The notch stiffness divided by the Döring mass, which is the square of the undamped angular resonance frequency, equals 4·sg²·sm·sA·sN/(sR·sw). -/
theorem notch_stiffness_div_doring_mass (sg sm sN sD sA sR sw mS : ℝ) (hsg : 0 < sg) (hsm : 0 < sm) (hsN : 0 < sN) (hsD : 0 < sD)
    (hsA : 0 < sA) (hsR : 0 < sR) (hsw : 0 < sw) (emS : mS = 2 / (sm * sg ^ 2 * sN * sD)) :
    8 * sA / (sD * sR * sw) / mS = 4 * sg ^ 2 * sm * sA * sN / (sR * sw) := by
  subst emS
  field_simp
  ring

end DRingMassAndResonanceOf
